import Mathlib

/-!
# Steady drift and diffusion of dissolved pad atoms in a solder joint

A uniform solder layer of thickness L lies between a pad at the cathode side and an anode contact. Dissolved pad atoms form a dilute ideal solution. They diffuse with the constant diffusivity D and drift towards the anode with the constant velocity v, driven by the electric current. The position x is measured from the pad. The number density of the solute is held at the saturation value s at the pad and at q at the anode; cg is its steady value at x. Jg is the steady solute flux along x, in atoms per area and time. The dimensionless number P = v·L/D compares drift with diffusion, and p is the same number as a free variable. For the mobility, f is a constant conservative force on a solute atom along x, and w is the thermal energy kT.
-/

open Real

namespace SteadyDriftAndDiffusionOfDissolved

/-- With the mobility D/w, the diffusive and the force-driven flux cancel for the Boltzmann profile exp(f·x/w). -/
theorem boltzmann_profile_has_zero_flux_with_einstein_mobility (x D f w : ℝ) (hx : 0 < x) (hD : 0 < D) (hf : 0 < f) (hw : 0 < w) :
    (-D) * deriv (fun x ↦ exp (f * x / w)) x + D / w * f * exp (f * x / w) = 0 := by
  have hder : HasDerivAt (fun x ↦ exp (f * x / w)) _ x :=
    (((hasDerivAt_id' _).const_mul f).div_const w).exp
  rw [hder.deriv]
  ring

/-- At x = 0 the steady profile takes the saturation concentration s. -/
theorem steady_profile_is_saturated_at_pad (L v D s q : ℝ) (hL : 0 < L) (hv : 0 < v) (hD : 0 < D) (hs : 0 < s) (hq : 0 < q)
    (hne : 1 - exp (-(v * L / D)) ≠ 0) :
    v * (s - q * exp (-(v * L / D))) / (1 - exp (-(v * L / D))) / v + (s - v * (s - q * exp (-(v * L / D))) / (1 - exp (-(v * L / D))) / v) * exp (v * 0 / D) = s := by
  norm_num

/-- The coefficient s − Jg/v of the exponential term in the steady profile equals −(s − q)·exp(−P)/(1 − exp(−P)). -/
theorem exponential_coefficient_of_steady_profile (L v D s q P Jg : ℝ) (hL : 0 < L) (hv : 0 < v) (hD : 0 < D) (hs : 0 < s) (hq : 0 < q)
    (hne : 1 - exp (-P) ≠ 0) (eP : P = v * L / D)
    (eJg : Jg = v * (s - q * exp (-P)) / (1 - exp (-P))) :
    s - Jg / v = (-(s - q)) * exp (-P) / (1 - exp (-P)) := by
  subst eJg eP
  field_simp
  ring

/-- If the solution at the anode is saturated too (q = s), the steady flux is the drift flux s·v. -/
theorem saturated_anode_flux_eq_pure_drift (L v D s : ℝ) (hL : 0 < L) (hv : 0 < v) (hD : 0 < D) (hs : 0 < s)
    (hne : 1 - exp (-(v * L / D)) ≠ 0) :
    v * (s - s * exp (-(v * L / D))) / (1 - exp (-(v * L / D))) = s * v := by
  field_simp

/-- The steady flux for an absorbing anode (q = 0) minus that for a saturated anode (q = s) is s·v/(exp(P) − 1). -/
theorem absorbing_sub_saturated_anode_flux (L v D s P : ℝ) (hL : 0 < L) (hv : 0 < v) (hD : 0 < D) (hs : 0 < s)
    (hne : 1 - exp (-P) ≠ 0) (hne1 : exp P - 1 ≠ 0) (eP : P = v * L / D) :
    s * v / (1 - exp (-P)) - s * v = s * v / (exp P - 1) := by
  subst eP
  simp only [Real.exp_add, Real.exp_sub, Real.exp_neg]
  field_simp
  ring

/-- The derivative of the steady flux with respect to the anode concentration q is −v/(exp(P) − 1). -/
theorem deriv_steady_flux_wrt_anode_concentration (L v D s q P : ℝ) (hL : 0 < L) (hv : 0 < v) (hD : 0 < D) (hs : 0 < s) (hq : 0 < q)
    (hne : 1 - exp (-(v * L / D)) ≠ 0) (hne1 : exp P - 1 ≠ 0) (eP : P = v * L / D) :
    deriv (fun q ↦ v * (s - q * exp (-(v * L / D))) / (1 - exp (-(v * L / D)))) q = (-v) / (exp P - 1) := by
  subst eP
  have hder : HasDerivAt (fun q ↦ v * (s - q * exp (-(v * L / D))) / (1 - exp (-(v * L / D)))) _ q :=
    ((((hasDerivAt_id' _).mul_const (exp (-(v * L / D)))).const_sub s).const_mul v).div_const (1 - exp (-(v * L / D)))
  rw [hder.deriv]
  simp only [Real.exp_add, Real.exp_sub, Real.exp_neg]
  field_simp

/-- The flux for an absorbing anode, in units of D·s/L, is p/(1 − exp(−p)). Its derivative with respect to p is exp(−p)·(exp(p) − 1 − p)/(1 − exp(−p))². -/
theorem deriv_scaled_absorbing_anode_flux (p : ℝ) (hp : 0 < p) (hne : 1 - exp (-p) ≠ 0) (hne1 : (1 - exp (-p)) ^ 2 ≠ 0) :
    deriv (fun p ↦ p / (1 - exp (-p))) p = exp (-p) * (exp p - 1 - p) / (1 - exp (-p)) ^ 2 := by
  have hder : HasDerivAt (fun p ↦ p / (1 - exp (-p))) _ p :=
    (hasDerivAt_id' _).fun_div ((hasDerivAt_id' _).fun_neg.exp.const_sub 1) hne
  rw [hder.deriv]
  simp only [Real.exp_add, Real.exp_sub, Real.exp_neg]
  field_simp

end SteadyDriftAndDiffusionOfDissolved
